import Mathlib

/-!
# Depletion of a p-type substrate under a buried oxide

A voltage v > 0, counted from flat band, lies across a planar buried oxide and a uniformly doped p-type substrate, treated statically in the depletion approximation, without electrons or voltage-dependent oxide charge. Here w is the depletion width, rho the elementary charge times the acceptor density, ep the substrate's absolute permittivity, cb the oxide capacitance per area, and ps the substrate's voltage drop. The depletion charge per area has magnitude rho·w, and v = rho·w²/(2·ep) + rho·w/cb. With gs = √(2·rho·ep)/cb, this balance reads v = ps + gs·√ps. Squaring gives (v − ps)² = gs²·ps, with roots pm, pp = v + gs²/2 ∓ gs·√(v + gs²/4); pm is physical, pp spurious. With ss = √(1 + 4v/gs²), the differential capacitance per area is cb/ss, whereas using pp in the series rule gives cb/(ss + 2).
-/

open Real

namespace DepletionOfAPTypeSubstrate

/-- The derivative of the factor ss = √(1 + 4v/gs²) with respect to the applied voltage v is 2/(gs²·ss). -/
theorem deriv_capacitance_factor_wrt_voltage (v gs ss : ℝ) (hv : 0 < v) (hgs : 0 < gs) (ess : ss = √(1 + 4 * v / gs ^ 2)) :
    deriv (fun v ↦ √(1 + 4 * v / gs ^ 2)) v = 2 / (gs ^ 2 * ss) := by
  subst ess
  have hder : HasDerivAt (fun v ↦ √(1 + 4 * v / gs ^ 2)) _ v :=
    ((((hasDerivAt_id' _).const_mul 4).div_const (gs ^ 2)).const_add 1).sqrt (by positivity)
  rw [hder.deriv]
  ring

/-- The differential capacitance per area, written as rho divided by the derivative of the total voltage with respect to the depletion width w, equals cb/(1 + w/(ep/cb)), the series capacitance of oxide and depletion layer. -/
theorem differential_capacitance_series_rule (w rho ep cb : ℝ) (hw : 0 < w) (hrho : 0 < rho) (hep : 0 < ep) (hcb : 0 < cb)
    (hne : deriv (fun w ↦ rho * w ^ 2 / (2 * ep) + rho * w / cb) w ≠ 0) :
    rho / deriv (fun w ↦ rho * w ^ 2 / (2 * ep) + rho * w / cb) w = cb / (1 + w / (ep / cb)) := by
  have hder : HasDerivAt (fun w ↦ rho * w ^ 2 / (2 * ep) + rho * w / cb) _ w :=
    ((((hasDerivAt_id' _).fun_pow 2).const_mul rho).div_const (2 * ep)).fun_add (((hasDerivAt_id' _).const_mul rho).div_const cb)
  rw [hder.deriv]
  field_simp
  ring

/-- The difference of the two sides of the squared voltage balance, (v − ps)² − gs²·ps, equals the quadratic ps² − (2v + gs²)·ps + v² in the substrate drop ps. -/
theorem squared_voltage_balance_expands_to_quadratic (v gs ps : ℝ) (hv : 0 < v) (hgs : 0 < gs) (hps : 0 < ps) :
    (v - ps) ^ 2 - gs ^ 2 * ps = ps ^ 2 - (2 * v + gs ^ 2) * ps + v ^ 2 := by
  ring

/-- The discriminant (2v + gs²)² − 4v² of the quadratic for the substrate drop equals gs²·(gs² + 4v). -/
theorem discriminant_of_squared_voltage_balance (v gs : ℝ) (hv : 0 < v) (hgs : 0 < gs) :
    (2 * v + gs ^ 2) ^ 2 - 4 * v ^ 2 = gs ^ 2 * (gs ^ 2 + 4 * v) := by
  ring

/-- The physical root pm and the spurious root pp add up to 2v + gs². -/
theorem sum_of_physical_and_spurious_roots (v gs pm pp : ℝ) (hv : 0 < v) (hgs : 0 < gs)
    (epm : pm = v + gs ^ 2 / 2 - gs * √(v + gs ^ 2 / 4))
    (epp : pp = v + gs ^ 2 / 2 + gs * √(v + gs ^ 2 / 4)) :
    pm + pp = 2 * v + gs ^ 2 := by
  subst epp epm
  ring

/-- The expression −2/(ss + 2) for the relative error of the series capacitance obtained from the spurious root takes the value −2/3 at flat band, v = 0. -/
theorem spurious_capacitance_relative_error_at_flat_band (gs : ℝ) (hgs : 0 < gs) (hne : √(1 + 4 * 0 / gs ^ 2) + 2 ≠ 0) :
    (-2) / (√(1 + 4 * 0 / gs ^ 2) + 2) = (-2) / 3 := by
  norm_num

end DepletionOfAPTypeSubstrate
